import Mathlib

/-!
# Forward-voltage drift of a merged p-i-n Schottky diode with blocked cells

A diode of active area A consists of identical parallel cells sharing one voltage. Stacking faults block a fraction f of them, and the same total current then flows through the open cells alone. An open cell at current density j has the voltage V₀ + a ln(j/J0) + r j, with unchanged parameters. Here a = nkT/q (ideality factor n, temperature T), r is the cell's resistance times area, and J0 is a reference density. J is the total current divided by the full area A, and J2 is a second value of it. The drift, the rise in voltage due to blocking, is a ln(1/(1 − f)) + r J f/(1 − f). Rc is a resistance in series with the whole diode. For partly blocked cells, f is the fraction of faulted cells, and g is the ratio of their current density to that of open cells.
-/

open Real

namespace ForwardVoltageDriftOfAMerged

/-- The derivative of the forward-voltage drift with respect to the blocked fraction f, at fixed J, equals a + r J at f = 0. -/
theorem deriv_drift_wrt_blocked_fraction_at_zero (a r J : ℝ) (ha : 0 < a) (hr : 0 < r) (hJ : 0 < J) :
    deriv (fun f ↦ a * log (1 / (1 - f)) + r * J * f / (1 - f)) 0 = a + r * J := by
  have hder : HasDerivAt (fun f ↦ a * log (1 / (1 - f)) + r * J * f / (1 - f)) _ 0 :=
    ((((hasDerivAt_const _ 1).fun_div ((hasDerivAt_id' _).const_sub 1) (by positivity)).log (by positivity)).const_mul a).fun_add (((hasDerivAt_id' _).const_mul (r * J)).fun_div ((hasDerivAt_id' _).const_sub 1) (by positivity))
  rw [hder.deriv]
  ring

/-- Before any cell is blocked, the terminal voltage without its constant part V₀ has the derivative a/J + r + A Rc with respect to the current density J. -/
theorem deriv_terminal_voltage_before_blocking (a r J A Rc J0 : ℝ) (ha : 0 < a) (hr : 0 < r) (hJ : 0 < J) (hA : 0 < A) (hRc : 0 < Rc)
    (hJ0 : 0 < J0) :
    deriv (fun J ↦ a * log (J / J0) + r * J + Rc * A * J) J = a / J + r + A * Rc := by
  have hder : HasDerivAt (fun J ↦ a * log (J / J0) + r * J + Rc * A * J) _ J :=
    (((((hasDerivAt_id' _).div_const J0).log (by positivity)).const_mul a).fun_add ((hasDerivAt_id' _).const_mul r)).fun_add ((hasDerivAt_id' _).const_mul (Rc * A))
  rw [hder.deriv]
  field_simp

/-- The straight line through the drifts at two current densities J and J2, taken at the same blocked fraction f, has the intercept a ln(1/(1 − f)) at zero current density. -/
theorem drift_line_intercept_eq_log_part (a r J J2 f : ℝ) (ha : 0 < a) (hr : 0 < r) (hJ : 0 < J) (hJ2 : 0 < J2) (hf : 0 < f)
    (hne : J2 - J ≠ 0) (hne1 : 1 - f ≠ 0) :
    (J2 * (a * log (1 / (1 - f)) + r * J * f / (1 - f)) - J * (a * log (1 / (1 - f)) + r * J2 * f / (1 - f))) / (J2 - J) = a * log (1 / (1 - f)) := by
  field_simp
  ring

/-- If open cells carry the density J/(1 − f(1 − g)) and faulted cells carry g times that, the average over all cells, weighted by their fractions 1 − f and f, is J. -/
theorem partly_blocked_cell_densities_average_to_total (J f g : ℝ) (hJ : 0 < J) (hf : 0 < f) (hg : 0 < g) (hne : 1 - f * (1 - g) ≠ 0) :
    (1 - f) * J / (1 - f * (1 - g)) + f * g * J / (1 - f * (1 - g)) = J := by
  field_simp
  ring

end ForwardVoltageDriftOfAMerged
